import Mathlib

/-!
# Cancellation of mass logarithms in lepton-pair production

Electron–positron annihilation at energy √s produces a lepton pair (mass m, charge Qe). To first order in a = αQ²/π, final-state photons multiply the cross section by 1+a(CV+CS+CH), with virtual, soft and hard terms. Their small-mass forms and the emission traces are taken as given.

Lg = ln(s/m²); lm = ln(m²/λ²), with regulating photon mass λ; lx = ln x₀, with soft-photon cutoff x₀√s/2. CVS is the virtual-plus-soft term.

Further, r = m²/s and v = √(1−4r). For lepton, antilepton and photon momenta p₁, p₂, k, y1 = 2p₁·k/s and y2 = 2p₂·k/s; x = y1+y2 is the photon energy divided by √s/2. Ta and Tb are the traces for emission from lepton and antilepton; Wf is the emission weight in y1, y2.

For jet cones of half-angle δ, t = sin²δ, and u0 is the lower limit of y1/x in massless three-jet events.
-/

open Real

namespace CancellationOfMassLogarithmsInLepton

/-- The small-mass virtual and soft corrections add up to 2(Lg − 1)·lx + 3Lg/2 − 2 + π²/3. The sum contains neither the photon-mass logarithm lm nor a term in Lg². -/
theorem photon_mass_cancels_in_virtual_plus_soft (Lg lm lx CS CV CVS : ℝ) (hLg : 0 < Lg) (hlm : 0 < lm)
    (eCS : CS = (Lg - 1) * (2 * lx + Lg + lm) - Lg ^ 2 / 2 + Lg - π ^ 2 / 3)
    (eCV : CV = (-(Lg - 1)) * lm - Lg ^ 2 / 2 + 3 * Lg / 2 - 2 + 2 * π ^ 2 / 3)
    (eCVS : CVS = 2 * (Lg - 1) * lx + 3 * Lg / 2 - 2 + π ^ 2 / 3) :
    CV + CS = CVS := by
  subst eCVS eCV eCS
  ring

/-- The traces for photon emission from the lepton and from the antilepton, together with the interference term 16[1 − 4r² − (1 + r)(y1 + y2)]/(y1·y2), add up to 8(1 + 2r) times the emission weight Wf. -/
theorem emission_traces_sum_to_weight (r y1 y2 Ta Tb Wf : ℝ) (hr : 0 < r) (hy1 : 0 < y1) (hy2 : 0 < y2)
    (eTa : Ta = 8 * (y2 / y1 - 2 * r / y1 - 2 * r * (1 + 2 * r) / y1 ^ 2))
    (eTb : Tb = 8 * (y1 / y2 - 2 * r / y2 - 2 * r * (1 + 2 * r) / y2 ^ 2))
    (eWf : Wf = 2 * (1 - y1 - y2 - 2 * r) / (y1 * y2) - 2 * r / y1 ^ 2 - 2 * r / y2 ^ 2 + (y1 / y2 + y2 / y1) / (1 + 2 * r)) :
    Ta + Tb + 16 * (1 - 4 * r ^ 2 - (1 + r) * (y1 + y2)) / (y1 * y2) = 8 * (1 + 2 * r) * Wf := by
  subst eWf eTb eTa
  field_simp
  ring

/-- The product of the coupling factor 4π², the trace factor 8(1 + 2r) and the three-body phase-space factor 1/(128π³), divided by the lowest-order factor 4(1 + 2r)·v/(8π), equals 1/(2v). This is the coefficient of a·Wf in the hard-photon distribution relative to the lowest-order cross section. -/
theorem hard_emission_prefactor (v r : ℝ) (hv : 0 < v) (hr : 0 < r) :
    4 * π ^ 2 * 8 * (1 + 2 * r) / (128 * π ^ 3) / (4 * (1 + 2 * r) * v / (8 * π)) = 1 / (2 * v) := by
  field_simp
  ring

/-- Adding the small-mass hard-photon term CH = −(Lg − 1)(2lx + 3/2) + 5/4 − π²/3 to the virtual-plus-soft term gives 3/4, independent of the mass logarithm Lg and the cutoff logarithm lx. -/
theorem inclusive_correction_eq_three_quarters (Lg lx CVS : ℝ) (hLg : 0 < Lg)
    (eCVS : CVS = 2 * (Lg - 1) * lx + 3 * Lg / 2 - 2 + π ^ 2 / 3) :
    CVS - (Lg - 1) * (2 * lx + 3 / 2) + 5 / 4 - π ^ 2 / 3 = 3 / 4 := by
  subst eCVS
  ring

/-- At y1/x = u0, where the massless lepton, antilepton and photon have energies 1 − x + x·u0, 1 − x·u0 and x in units of √s/2, the law-of-cosines expression for the cosine of the lepton–photon angle equals 1 − 2t, that is, cos 2δ. -/
theorem lepton_photon_cosine_at_cone_boundary (x t u0 : ℝ) (hx : 0 < x) (ht : 0 < t) (hne : 1 - x * t ≠ 0)
    (hne1 : 2 * x * (1 - x + x * u0) ≠ 0) (eu0 : u0 = (1 - x) * t / (1 - x * t)) :
    ((1 - x * u0) ^ 2 - (1 - x + x * u0) ^ 2 - x ^ 2) / (2 * x * (1 - x + x * u0)) = 1 - 2 * t := by
  subst eu0
  grind

/-- The ratio of the upper limit 1 − u0 to the lower limit u0 of y1/x in the three-jet region equals (1 − t)/[t(1 − x)], that is, cot²δ/(1 − x). -/
theorem ratio_of_three_jet_limits (x t u0 : ℝ) (hx : 0 < x) (ht : 0 < t) (hne : 1 - x * t ≠ 0) (hne1 : u0 ≠ 0)
    (hne2 : t * (1 - x) ≠ 0) (eu0 : u0 = (1 - x) * t / (1 - x * t)) :
    (1 - u0) / u0 = (1 - t) / (t * (1 - x)) := by
  subst eu0
  field_simp
  ring

end CancellationOfMassLogarithmsInLepton
